import Mathlib

/-!
# Charge transfer from antimony into a MoS₂ monolayer

An Sb film touches a MoS₂ monolayer that was neutral before contact, at zero temperature and without a gate or outside field. Sb screens ideally. The transferred electrons form a thin sheet and fill a parabolic, spin-degenerate conduction band that shifts rigidly; no further dipole forms.

En is the energy above the band edge, m the effective mass, hb the reduced Planck constant and g the number of equal valleys. D is the band's constant density of states per area and energy, with spins and valleys included. q is the elementary charge (positive), d the distance between the electron sheet and its countercharge in Sb, and ep the absolute permittivity between them. Phi is the electron affinity of the layer minus the effective work function of Sb, an energy taken as positive.
-/

open Real

namespace ChargeTransferFromAntimonyIntoA

/-- The number of states per area up to the energy En above the band edge, counted from the filled circles in k-space, has the derivative g m/(π hb²) with respect to En. -/
theorem deriv_state_count_eq_density_of_states (En m hb g : ℝ) (hEn : 0 < En) (hm : 0 < m) (hhb : 0 < hb) (hg : 0 < g) :
    deriv (fun En ↦ 2 * g * π * (2 * m * En / hb ^ 2) / (2 * π) ^ 2) En = g * m / (π * hb ^ 2) := by
  have hder : HasDerivAt (fun En ↦ 2 * g * π * (2 * m * En / hb ^ 2) / (2 * π) ^ 2) _ En :=
    ((((hasDerivAt_id' _).const_mul (2 * m)).div_const (hb ^ 2)).const_mul (2 * g * π)).div_const ((2 * π) ^ 2)
  rw [hder.deriv]
  field_simp

/-- For the electron density n = D Phi/(1 + q² D d/ep), the band filling n/D and the gap energy q² n d/ep add up to the offset Phi. -/
theorem transferred_density_satisfies_energy_balance (D q d ep Phi : ℝ) (hD : 0 < D) (hq : 0 < q) (hd : 0 < d) (hep : 0 < ep) (hPhi : 0 < Phi) :
    D * Phi / (1 + q ^ 2 * D * d / ep) / D + q ^ 2 * (D * Phi / (1 + q ^ 2 * D * d / ep)) * d / ep = Phi := by
  field_simp

/-- Replacing D by 2D in the formula for the transferred electron density, with Phi, d and ep unchanged, multiplies the density by 2(1 + β)/(1 + 2β), where β = D q² d/ep is taken at the original D. -/
theorem density_ratio_for_doubled_density_of_states (D q d ep Phi : ℝ) (hD : 0 < D) (hq : 0 < q) (hd : 0 < d) (hep : 0 < ep) (hPhi : 0 < Phi) :
    2 * D * Phi / (1 + 2 * D * q ^ 2 * d / ep) / (D * Phi / (1 + D * q ^ 2 * d / ep)) = 2 * (1 + D * q ^ 2 * d / ep) / (1 + 2 * D * q ^ 2 * d / ep) := by
  field_simp

end ChargeTransferFromAntimonyIntoA
